import Mathlib

/-!
# Valley minimum under strain and in-plane strains of a partly relaxed SiGe layer on Si(001)

A partly relaxed SiGe layer lies on Si(001), with a silicon film on top. Strain shifts their conduction-band valleys. A valley's energy, measured from its unstrained minimum, is modelled as a·q² + s·(D + G·q). Here q is the k-space displacement from that minimum along one principal direction, in coordinates deforming with the reciprocal lattice, a is half the curvature in q, and s scales the strain. At q = 0, s·D is the energy shift and s·G the slope in q.

Substrate and film have the relaxed lattice constant aS. The alloy's is aL = aS·(1 + mis), where mis is the misfit. A fraction Rel of the misfit has relaxed, giving the layer the in-plane lattice constant apar = aS + Rel·(aL − aS), which the film adopts. Positive strain means extension. The theorems take a, s, D, G, aS, mis and Rel as positive.
-/

open Real

namespace ValleyMinimumUnderStrainAndIn

/-- The derivative of the valley energy with respect to q vanishes at q = −s·G/(2a). -/
theorem valley_energy_stationary_at_displaced_point (a s D G : ℝ) (ha : 0 < a) (hs : 0 < s) (hD : 0 < D) (hG : 0 < G) :
    deriv (fun q ↦ a * q ^ 2 + s * (D + G * q)) ((-s) * G / (2 * a)) = 0 := by
  have hder : HasDerivAt (fun q ↦ a * q ^ 2 + s * (D + G * q)) _ ((-s) * G / (2 * a)) :=
    (((hasDerivAt_id' _).fun_pow 2).const_mul a).fun_add ((((hasDerivAt_id' _).const_mul G).const_add D).const_mul s)
  rw [hder.deriv]
  grind

/-- At q = −s·G/(2a) the valley energy equals s·D − s²·G²/(4a): the shift at q = 0 plus a term of second order in the strain scale s. -/
theorem valley_energy_at_displaced_point (a s D G : ℝ) (ha : 0 < a) (hs : 0 < s) (hD : 0 < D) (hG : 0 < G) :
    a * ((-s) * G / (2 * a)) ^ 2 + s * (D + G * ((-s) * G / (2 * a))) = s * D - s ^ 2 * G ^ 2 / (4 * a) := by
  field_simp
  ring

/-- The in-plane strain of the alloy layer, measured from its own relaxed lattice constant aL, is −(1 − Rel)·mis/(1 + mis). -/
theorem in_plane_strain_of_partly_relaxed_layer (aS mis Rel aL apar : ℝ) (haS : 0 < aS) (hmis : 0 < mis) (hRel : 0 < Rel)
    (eaL : aL = aS * (1 + mis)) (eapar : apar = aS + Rel * (aL - aS)) :
    (apar - aL) / aL = (-(1 - Rel)) * mis / (1 + mis) := by
  subst eapar eaL
  field_simp
  ring

/-- The in-plane strain of the silicon film, measured from its relaxed lattice constant aS, is the relaxed fraction times the misfit, Rel·mis. -/
theorem in_plane_strain_of_silicon_film (aS mis Rel aL apar : ℝ) (haS : 0 < aS) (hmis : 0 < mis) (hRel : 0 < Rel)
    (eaL : aL = aS * (1 + mis)) (eapar : apar = aS + Rel * (aL - aS)) :
    (apar - aS) / aS = Rel * mis := by
  subst eapar eaL
  field_simp
  ring

end ValleyMinimumUnderStrainAndIn
